import Mathlib

/-!
# Bohart–Adams solution for metal capture in an adsorptive filter

A liquid carrying dissolved metal enters an initially metal-free filter in plug flow without axial dispersion. Capture is irreversible, at a rate K times the metal concentration times the free capacity. Porosity, K, Q, U and C0 are constant.

K is the rate constant, C0 the feed concentration (metal mass per liquid volume), Q the total capacity (metal mass per bed volume) and U the superficial velocity. z is the depth from the inlet, and T is the time since the first feed liquid reached that depth. At z and T, Cs = C0·exp(K·C0·T)/W is the metal concentration in the liquid and Ss = Q·(exp(K·C0·T) − 1)/W is the occupied capacity per bed volume, with W = exp(K·C0·T) + exp(K·Q·z/U) − 1.
-/

open Real

namespace BohartAdamsSolutionForMetalCapture

/-- At fixed depth, the occupied capacity given by the Bohart–Adams formula grows with T at the rate K times the concentration times the free capacity. -/
theorem occupied_capacity_satisfies_rate_law (K C0 Q U z T W Cs Ss : ℝ) (hK : 0 < K) (hC0 : 0 < C0) (hQ : 0 < Q) (hU : 0 < U)
    (hz : 0 < z) (hT : 0 < T) (hne : W ≠ 0)
    (hne1 : exp (K * C0 * T) + exp (K * Q * z / U) - 1 ≠ 0)
    (eW : W = exp (K * C0 * T) + exp (K * Q * z / U) - 1)
    (eCs : Cs = C0 * exp (K * C0 * T) / W) (eSs : Ss = Q * (exp (K * C0 * T) - 1) / W) :
    deriv (fun T ↦ Q * (exp (K * C0 * T) - 1) / (exp (K * C0 * T) + exp (K * Q * z / U) - 1)) T = K * Cs * (Q - Ss) := by
  subst eSs eCs eW
  have hder : HasDerivAt (fun T ↦ Q * (exp (K * C0 * T) - 1) / (exp (K * C0 * T) + exp (K * Q * z / U) - 1)) _ T :=
    ((((hasDerivAt_id' _).const_mul (K * C0)).exp.sub_const 1).const_mul Q).fun_div ((((hasDerivAt_id' _).const_mul (K * C0)).exp.add_const (exp (K * Q * z / U))).sub_const 1) hne1
  rw [hder.deriv]
  grind

/-- For the Bohart–Adams formulas, U times the derivative of the concentration with respect to depth at fixed T equals minus the capture rate. -/
theorem concentration_satisfies_mass_balance (K C0 Q U z T W Cs Ss : ℝ) (hK : 0 < K) (hC0 : 0 < C0) (hQ : 0 < Q) (hU : 0 < U)
    (hz : 0 < z) (hT : 0 < T) (hne : W ≠ 0)
    (hne1 : exp (K * C0 * T) + exp (K * Q * z / U) - 1 ≠ 0)
    (eW : W = exp (K * C0 * T) + exp (K * Q * z / U) - 1)
    (eCs : Cs = C0 * exp (K * C0 * T) / W) (eSs : Ss = Q * (exp (K * C0 * T) - 1) / W) :
    U * deriv (fun z ↦ C0 * exp (K * C0 * T) / (exp (K * C0 * T) + exp (K * Q * z / U) - 1)) z = (-K) * Cs * (Q - Ss) := by
  subst eSs eCs eW
  have hder : HasDerivAt (fun z ↦ C0 * exp (K * C0 * T) / (exp (K * C0 * T) + exp (K * Q * z / U) - 1)) _ z :=
    (hasDerivAt_const _ (C0 * exp (K * C0 * T))).fun_div (((((hasDerivAt_id' _).const_mul (K * Q)).div_const U).exp.const_add (exp (K * C0 * T))).sub_const 1) hne1
  rw [hder.deriv]
  field_simp
  ring

/-- At the inlet, z = 0, the concentration formula gives the feed concentration C0 for every T > 0. -/
theorem inlet_concentration_eq_feed (K C0 Q U T : ℝ) (hK : 0 < K) (hC0 : 0 < C0) (hQ : 0 < Q) (hU : 0 < U) (hT : 0 < T)
    (hne : exp (K * C0 * T) + exp (K * Q * 0 / U) - 1 ≠ 0) :
    C0 * exp (K * C0 * T) / (exp (K * C0 * T) + exp (K * Q * 0 / U) - 1) = C0 := by
  norm_num

/-- At T = 0, when the first feed liquid reaches depth z, the formula for the occupied capacity gives zero. -/
theorem occupied_capacity_zero_at_feed_arrival (K C0 Q U z : ℝ) (hK : 0 < K) (hC0 : 0 < C0) (hQ : 0 < Q) (hU : 0 < U) (hz : 0 < z)
    (hne : exp (K * C0 * 0) + exp (K * Q * z / U) - 1 ≠ 0) :
    Q * (exp (K * C0 * 0) - 1) / (exp (K * C0 * 0) + exp (K * Q * z / U) - 1) = 0 := by
  norm_num

end BohartAdamsSolutionForMetalCapture
